import Mathlib

/-!
# Reflection from a parallel RC load matched with one series inductor

A resistance R in parallel with a capacitance C is joined to a line of impedance R through a series inductor L = lam·R²C. With complex frequency s and q = sRC, the admittance Y seen by the resistor obeys RY = q + 1/(1+lam·q). The reflection coefficient there is ρ = (1−RY)/(1+RY). The network is lossless, so at s = iω the reflection coefficient Γ seen from the line has |Γ| = |ρ|. We take as given |Γ|² = K/(K+4), where K = v²[(1−lam)²+lam²v²] and v = ωRC. For the band 0≤ω≤B (in rad/s), b = BRC is v at the band edge. The parameters cc and r generalise RY to q·cc + 1/(r+lam·q); this circuit has cc = r = 1. All variables in the theorems, including q, are positive reals.
-/

open Real

namespace ReflectionFromAParallelRcLoad

/-- For RY = q·cc + 1/(r + lam·q), the numerator 1 − RY of the reflection coefficient, multiplied by r + lam·q, equals −[cc·lam·q² + (cc·r − lam)·q + 1 − r]. -/
theorem reflection_numerator_cleared_is_quadratic (q lam r cc : ℝ) (hq : 0 < q) (hlam : 0 < lam) (hr : 0 < r) (hcc : 0 < cc) :
    (1 - q * cc - 1 / (r + q * lam)) * (r + q * lam) = -(cc * lam * q ^ 2 + (cc * r - lam) * q + 1 - r) := by
  field_simp
  ring

/-- With the series inductor and real q > 0, the reflection coefficient ρ = (1 − RY)/(1 + RY) equals −q(lam·q + 1 − lam)/(lam·q² + (1 + lam)q + 2). -/
theorem series_inductor_reflection_as_ratio_of_quadratics (q lam : ℝ) (hq : 0 < q) (hlam : 0 < lam) :
    (1 - q - 1 / (1 + lam * q)) / (1 + q + 1 / (1 + lam * q)) = (-q) * (lam * q + 1 - lam) / (lam * q ^ 2 + (1 + lam) * q + 2) := by
  field_simp
  ring

/-- For the inductance given by lam = 1/(1 + b²), the quantity K at the band edge v = b equals b⁴/(1 + b²). -/
theorem band_edge_k_at_chosen_inductance (b : ℝ) (hb : 0 < b) :
    b ^ 2 * ((1 - 1 / (1 + b ^ 2)) ^ 2 + (1 / (1 + b ^ 2)) ^ 2 * b ^ 2) = b ^ 4 / (1 + b ^ 2) := by
  field_simp
  ring

/-- With the band-edge value K = b⁴/(1 + b²), the squared reflection |Γ|² = K/(K + 4) equals the square of b²/(b² + 2). -/
theorem band_edge_squared_reflection_at_chosen_inductance (b : ℝ) (hb : 0 < b) :
    b ^ 4 / (1 + b ^ 2) / (b ^ 4 / (1 + b ^ 2) + 4) = (b ^ 2 / (b ^ 2 + 2)) ^ 2 := by
  field_simp
  ring

end ReflectionFromAParallelRcLoad
